import Mathlib

/-!
# Dead layer and resistivity coefficient of a seed from the potential drop in a blind via

A tungsten seed lines a blind cylindrical via (diameter d, depth L), plated with uniform current density i on wall and floor. Of its thickness h ≪ d, a dead layer x0 carries no current; the rest has resistivity ρ. The mouth is an equipotential and the deposit adds no conductance. The potential drop between the floor's rim and the mouth is taken as V = k/(h − x0), with k = ρiL(L/2 + d/4).

Two seeds of thicknesses x1 and x2, sharing x0 and ρ, give the voltage readings v1 and v2. The estimate of x0 is (x1·v1 − x2·v2)/(v1 − v2), and that of k is (x2 − x1)·v1·v2/(v1 − v2). The factor fA is (x2 − x1)/(v1 − v2)². The largest allowed drop vm sets the minimum thickness x0 + k/vm. Only the readings have errors, which are independent with common standard error σ.
-/

open Real

namespace DeadLayerAndResistivityCoefficientOf

/-- If two seeds have distinct drops v1 = k/(x1 − x0) and v2 = k/(x2 − x0), then (x1·v1 − x2·v2)/(v1 − v2) equals the dead-layer thickness x0. -/
theorem two_seed_inversion_recovers_dead_layer (x1 x2 x0 k : ℝ) (hx1 : 0 < x1) (hx2 : 0 < x2) (hx0 : 0 < x0) (hk : 0 < k)
    (hne : k / (x1 - x0) - k / (x2 - x0) ≠ 0) (hne1 : x1 - x0 ≠ 0) (hne2 : x2 - x0 ≠ 0) :
    (x1 * (k / (x1 - x0)) - x2 * (k / (x2 - x0))) / (k / (x1 - x0) - k / (x2 - x0)) = x0 := by
  grind

/-- If two seeds have distinct drops v1 = k/(x1 − x0) and v2 = k/(x2 − x0), then (x2 − x1)·v1·v2/(v1 − v2) equals the coefficient k. -/
theorem two_seed_inversion_recovers_drop_coefficient (x1 x2 x0 k : ℝ) (hx1 : 0 < x1) (hx2 : 0 < x2) (hx0 : 0 < x0) (hk : 0 < k)
    (hne : k / (x1 - x0) - k / (x2 - x0) ≠ 0) (hne1 : x1 - x0 ≠ 0) (hne2 : x2 - x0 ≠ 0) :
    (x2 - x1) * (k / (x1 - x0)) * (k / (x2 - x0)) / (k / (x1 - x0) - k / (x2 - x0)) = k := by
  grind

/-- The derivative of the estimated dead-layer thickness with respect to the reading v1, at fixed v2, is fA·v2. -/
theorem dead_layer_estimate_deriv_first_reading (x1 x2 v1 v2 fA : ℝ) (hx1 : 0 < x1) (hx2 : 0 < x2) (hv1 : 0 < v1) (hv2 : 0 < v2)
    (hne : (v1 - v2) ^ 2 ≠ 0) (hne1 : v1 - v2 ≠ 0) (efA : fA = (x2 - x1) / (v1 - v2) ^ 2) :
    deriv (fun v1 ↦ (x1 * v1 - x2 * v2) / (v1 - v2)) v1 = fA * v2 := by
  subst efA
  have hder : HasDerivAt (fun v1 ↦ (x1 * v1 - x2 * v2) / (v1 - v2)) _ v1 :=
    (((hasDerivAt_id' _).const_mul x1).sub_const (x2 * v2)).fun_div ((hasDerivAt_id' _).sub_const v2) hne1
  rw [hder.deriv]
  ring

/-- The derivative of the estimated dead-layer thickness with respect to the reading v2, at fixed v1, is −fA·v1. -/
theorem dead_layer_estimate_deriv_second_reading (x1 x2 v1 v2 fA : ℝ) (hx1 : 0 < x1) (hx2 : 0 < x2) (hv1 : 0 < v1) (hv2 : 0 < v2)
    (hne : (v1 - v2) ^ 2 ≠ 0) (hne1 : v1 - v2 ≠ 0) (efA : fA = (x2 - x1) / (v1 - v2) ^ 2) :
    deriv (fun v2 ↦ (x1 * v1 - x2 * v2) / (v1 - v2)) v2 = (-fA) * v1 := by
  subst efA
  have hder : HasDerivAt (fun v2 ↦ (x1 * v1 - x2 * v2) / (v1 - v2)) _ v2 :=
    (((hasDerivAt_id' _).const_mul x2).const_sub (x1 * v1)).fun_div ((hasDerivAt_id' _).const_sub v1) hne1
  rw [hder.deriv]
  ring

/-- The derivative of the estimate of k with respect to the reading v1, at fixed v2, is −fA·v2². -/
theorem drop_coefficient_estimate_deriv_first_reading (x1 x2 v1 v2 fA : ℝ) (hx1 : 0 < x1) (hx2 : 0 < x2) (hv1 : 0 < v1) (hv2 : 0 < v2)
    (hne : (v1 - v2) ^ 2 ≠ 0) (hne1 : v1 - v2 ≠ 0) (efA : fA = (x2 - x1) / (v1 - v2) ^ 2) :
    deriv (fun v1 ↦ (x2 - x1) * v1 * v2 / (v1 - v2)) v1 = (-fA) * v2 ^ 2 := by
  subst efA
  have hder : HasDerivAt (fun v1 ↦ (x2 - x1) * v1 * v2 / (v1 - v2)) _ v1 :=
    (((hasDerivAt_id' _).const_mul (x2 - x1)).mul_const v2).fun_div ((hasDerivAt_id' _).sub_const v2) hne1
  rw [hder.deriv]
  ring

/-- The derivative of the estimate of k with respect to the reading v2, at fixed v1, is fA·v1². -/
theorem drop_coefficient_estimate_deriv_second_reading (x1 x2 v1 v2 fA : ℝ) (hx1 : 0 < x1) (hx2 : 0 < x2) (hv1 : 0 < v1) (hv2 : 0 < v2)
    (hne : (v1 - v2) ^ 2 ≠ 0) (hne1 : v1 - v2 ≠ 0) (efA : fA = (x2 - x1) / (v1 - v2) ^ 2) :
    deriv (fun v2 ↦ (x2 - x1) * v1 * v2 / (v1 - v2)) v2 = fA * v1 ^ 2 := by
  subst efA
  have hder : HasDerivAt (fun v2 ↦ (x2 - x1) * v1 * v2 / (v1 - v2)) _ v2 :=
    ((hasDerivAt_id' _).const_mul ((x2 - x1) * v1)).fun_div ((hasDerivAt_id' _).const_sub v1) hne1
  rw [hder.deriv]
  ring

/-- The product of the derivatives of the estimates of x0 and k with respect to a reading, summed over the two readings, is −fA²·(v1³ + v2³). This sum is the factor of σ² in the first-order covariance of the two estimates. -/
theorem dead_layer_drop_coefficient_covariance_factor (x1 x2 v1 v2 fA : ℝ) (hx1 : 0 < x1) (hx2 : 0 < x2) (hv1 : 0 < v1) (hv2 : 0 < v2)
    (hne : (v1 - v2) ^ 2 ≠ 0) (hne1 : v1 - v2 ≠ 0) (efA : fA = (x2 - x1) / (v1 - v2) ^ 2) :
    deriv (fun v1 ↦ (x1 * v1 - x2 * v2) / (v1 - v2)) v1 * deriv (fun v1 ↦ (x2 - x1) * v1 * v2 / (v1 - v2)) v1 + deriv (fun v2 ↦ (x1 * v1 - x2 * v2) / (v1 - v2)) v2 * deriv (fun v2 ↦ (x2 - x1) * v1 * v2 / (v1 - v2)) v2 = (-fA ^ 2) * (v1 ^ 3 + v2 ^ 3) := by
  subst efA
  have hder1 : HasDerivAt (fun v1 ↦ (x1 * v1 - x2 * v2) / (v1 - v2)) _ v1 :=
    (((hasDerivAt_id' _).const_mul x1).sub_const (x2 * v2)).fun_div ((hasDerivAt_id' _).sub_const v2) hne1
  have hder2 : HasDerivAt (fun v1 ↦ (x2 - x1) * v1 * v2 / (v1 - v2)) _ v1 :=
    (((hasDerivAt_id' _).const_mul (x2 - x1)).mul_const v2).fun_div ((hasDerivAt_id' _).sub_const v2) hne1
  have hder3 : HasDerivAt (fun v2 ↦ (x1 * v1 - x2 * v2) / (v1 - v2)) _ v2 :=
    (((hasDerivAt_id' _).const_mul x2).const_sub (x1 * v1)).fun_div ((hasDerivAt_id' _).const_sub v1) hne1
  have hder4 : HasDerivAt (fun v2 ↦ (x2 - x1) * v1 * v2 / (v1 - v2)) _ v2 :=
    ((hasDerivAt_id' _).const_mul ((x2 - x1) * v1)).fun_div ((hasDerivAt_id' _).const_sub v1) hne1
  rw [hder1.deriv, hder2.deriv, hder3.deriv, hder4.deriv]
  ring

/-- The squared derivatives of the estimated minimum thickness with respect to v1 and v2 add up to (fA²/vm²)·[v2²(vm − v2)² + v1²(v1 − vm)²]. This sum is the factor of σ² in the first-order variance of that estimate. -/
theorem minimum_thickness_variance_factor (x1 x2 v1 v2 vm fA : ℝ) (hx1 : 0 < x1) (hx2 : 0 < x2) (hv1 : 0 < v1) (hv2 : 0 < v2)
    (hvm : 0 < vm) (hne : (v1 - v2) ^ 2 ≠ 0) (hne1 : v1 - v2 ≠ 0)
    (efA : fA = (x2 - x1) / (v1 - v2) ^ 2) :
    (deriv (fun v1 ↦ (x1 * v1 - x2 * v2) / (v1 - v2) + (x2 - x1) * v1 * v2 / (v1 - v2) / vm) v1) ^ 2 + (deriv (fun v2 ↦ (x1 * v1 - x2 * v2) / (v1 - v2) + (x2 - x1) * v1 * v2 / (v1 - v2) / vm) v2) ^ 2 = fA ^ 2 / vm ^ 2 * (v2 ^ 2 * (vm - v2) ^ 2 + v1 ^ 2 * (v1 - vm) ^ 2) := by
  subst efA
  have hder1 : HasDerivAt (fun v1 ↦ (x1 * v1 - x2 * v2) / (v1 - v2) + (x2 - x1) * v1 * v2 / (v1 - v2) / vm) _ v1 :=
    ((((hasDerivAt_id' _).const_mul x1).sub_const (x2 * v2)).fun_div ((hasDerivAt_id' _).sub_const v2) hne1).fun_add (((((hasDerivAt_id' _).const_mul (x2 - x1)).mul_const v2).fun_div ((hasDerivAt_id' _).sub_const v2) hne1).div_const vm)
  have hder2 : HasDerivAt (fun v2 ↦ (x1 * v1 - x2 * v2) / (v1 - v2) + (x2 - x1) * v1 * v2 / (v1 - v2) / vm) _ v2 :=
    ((((hasDerivAt_id' _).const_mul x2).const_sub (x1 * v1)).fun_div ((hasDerivAt_id' _).const_sub v1) hne1).fun_add ((((hasDerivAt_id' _).const_mul ((x2 - x1) * v1)).fun_div ((hasDerivAt_id' _).const_sub v1) hne1).div_const vm)
  rw [hder1.deriv, hder2.deriv]
  field_simp
  ring

end DeadLayerAndResistivityCoefficientOf
